import Mathlib

/-!
# Removal profile of a rotating wafer under tilted pressure

A wafer of radius R turns at the constant rate ω_w on a polishing pad turning at ω_p > 0, with parallel axes a distance C apart. The pressure is p₀(1 + tl·x/R) and stands still in the laboratory; x is counted from the wafer centre, away from the pad's axis. The removal rate is proportional to pressure times relative speed, and the removal is averaged over whole turns of the wafer (ω_w ≠ 0).

The tilt tl is the relative pressure rise from centre to rim along x. The speed mismatch is z = (ω_p − ω_w)R/(ω_p C). For |z| < 1, the removal at radius ρR, divided by that at the centre, is 1 + (tl·z/2 + z²/4)ρ² + (z⁴/64 − tl·z³/16)ρ⁴ + ….
-/

open Real

namespace RemovalProfileOfARotatingWafer

/-- For positive tilt and positive speed mismatch, the coefficient of ρ² in the removal profile equals ((z + tl)² − tl²)/4. -/
theorem quadratic_coefficient_eq_completed_square (tl z : ℝ) (htl : 0 < tl) (hz : 0 < z) :
    tl * z / 2 + z ^ 2 / 4 = ((z + tl) ^ 2 - tl ^ 2) / 4 := by
  ring

/-- For positive tilt and a speed mismatch of −2·tl, the coefficient of ρ⁴ in the removal profile equals 3·tl⁴/4. -/
theorem quartic_coefficient_at_mismatch_neg_two_tilt (tl : ℝ) (htl : 0 < tl) :
    ((-2) * tl) ^ 4 / 64 - tl * ((-2) * tl) ^ 3 / 16 = 3 * tl ^ 4 / 4 := by
  ring

end RemovalProfileOfARotatingWafer
